import Mathlib

/-!
# Logarithmic growth of germanium oxide in ozone: response to changed conditions

Ozone oxidises a bare germanium surface. In this model the oxide thickness x grows at the rate dx/dtt = rr·exp(−x/LL), where tt is the exposure time, rr the initial growth rate (proportional to ozone pressure), and LL the decay length of the probability that the rate-limiting species crosses the oxide. At constant pressure and temperature this gives x = LL·ln(1 + uu), with the reduced exposure uu = rr·tt/LL.

If charge tunnels through a rectangular barrier of height PP above the carrier energy, with effective mass mm, the WKB decay length is hb/(2√(2·mm·PP)), where hb is the reduced Planck constant.

A trench floor receiving a constant fraction ff of the pressure at the top has the reduced exposure ff·uu. Its oxide lags behind that at the top by the thickness LL·ln((1 + uu)/(1 + ff·uu)).

All quantities are positive, and log is the natural logarithm.
-/

open Real

namespace LogarithmicGrowthOfGermaniumOxideIn

/-- At fixed initial rate and decay length, the derivative of the oxide thickness with respect to the logarithm of the exposure time is LL·uu/(1 + uu), where uu = rr·tt/LL. -/
theorem thickness_response_to_log_time (tt LL rr : ℝ) (htt : 0 < tt) (hLL : 0 < LL) (hrr : 0 < rr) :
    tt * deriv (fun tt ↦ LL * log (1 + rr * tt / LL)) tt = LL * (rr * tt / LL) / (1 + rr * tt / LL) := by
  have hder : HasDerivAt (fun tt ↦ LL * log (1 + rr * tt / LL)) _ tt :=
    (((((hasDerivAt_id' _).const_mul rr).div_const LL).const_add 1).log (by positivity)).const_mul LL
  rw [hder.deriv]
  ring

/-- At fixed exposure time and decay length, the derivative of the oxide thickness with respect to the logarithm of the initial rate is LL·uu/(1 + uu), where uu = rr·tt/LL. -/
theorem thickness_response_to_log_initial_rate (tt LL rr : ℝ) (htt : 0 < tt) (hLL : 0 < LL) (hrr : 0 < rr) :
    rr * deriv (fun rr ↦ LL * log (1 + rr * tt / LL)) rr = LL * (rr * tt / LL) / (1 + rr * tt / LL) := by
  have hder : HasDerivAt (fun rr ↦ LL * log (1 + rr * tt / LL)) _ rr :=
    (((((hasDerivAt_id' _).mul_const tt).div_const LL).const_add 1).log (by positivity)).const_mul LL
  rw [hder.deriv]
  ring

/-- At fixed exposure time and initial rate, the derivative of the oxide thickness with respect to the logarithm of the decay length is the thickness itself minus LL·uu/(1 + uu), where uu = rr·tt/LL. -/
theorem thickness_response_to_log_decay_length (tt LL rr : ℝ) (htt : 0 < tt) (hLL : 0 < LL) (hrr : 0 < rr) :
    LL * deriv (fun LL ↦ LL * log (1 + rr * tt / LL)) LL = LL * log (1 + rr * tt / LL) - LL * (rr * tt / LL) / (1 + rr * tt / LL) := by
  have hder : HasDerivAt (fun LL ↦ LL * log (1 + rr * tt / LL)) _ LL :=
    (hasDerivAt_id' _).fun_mul ((((hasDerivAt_const _ (rr * tt)).fun_div (hasDerivAt_id' _) (by positivity)).const_add 1).log (by positivity))
  rw [hder.deriv]
  field_simp
  ring

/-- An oxide that follows the logarithmic law grows at the rate LL/(tt + τ) at time tt, where τ = LL/rr. -/
theorem growth_rate_of_logarithmic_law (tt LL rr : ℝ) (htt : 0 < tt) (hLL : 0 < LL) (hrr : 0 < rr) :
    deriv (fun tt ↦ LL * log (1 + rr * tt / LL)) tt = LL / (tt + LL / rr) := by
  have hder : HasDerivAt (fun tt ↦ LL * log (1 + rr * tt / LL)) _ tt :=
    (((((hasDerivAt_id' _).const_mul rr).div_const LL).const_add 1).log (by positivity)).const_mul LL
  rw [hder.deriv]
  field_simp
  ring

/-- At fixed effective mass, the derivative of the logarithm of the tunnelling decay length with respect to the logarithm of the barrier height is −1/2. -/
theorem log_decay_length_response_to_log_barrier_height (mm PP hb : ℝ) (hmm : 0 < mm) (hPP : 0 < PP) (hhb : 0 < hb) :
    PP * deriv (fun PP ↦ log (hb / (2 * √(2 * mm * PP)))) PP = (-1) / 2 := by
  have hder : HasDerivAt (fun PP ↦ log (hb / (2 * √(2 * mm * PP)))) _ PP :=
    ((hasDerivAt_const _ hb).fun_div ((((hasDerivAt_id' _).const_mul (2 * mm)).sqrt (by positivity)).const_mul 2) (by positivity)).log (by positivity)
  rw [hder.deriv]
  field_simp
  rw [Real.sq_sqrt (by positivity)]
  ring

/-- At fixed decay length and pressure fraction, the derivative of the trench floor's lag in thickness with respect to the logarithm of the reduced exposure is LL·[s(uu) − s(ff·uu)], where s(v) = v/(1 + v). -/
theorem trench_lag_response_to_log_exposure (LL uu ff : ℝ) (hLL : 0 < LL) (huu : 0 < uu) (hff : 0 < ff) :
    uu * deriv (fun uu ↦ LL * log ((1 + uu) / (1 + ff * uu))) uu = LL * (uu / (1 + uu) - ff * uu / (1 + ff * uu)) := by
  have hder : HasDerivAt (fun uu ↦ LL * log ((1 + uu) / (1 + ff * uu))) _ uu :=
    ((((hasDerivAt_id' _).const_add 1).fun_div (((hasDerivAt_id' _).const_mul ff).const_add 1) (by positivity)).log (by positivity)).const_mul LL
  rw [hder.deriv]
  field_simp

end LogarithmicGrowthOfGermaniumOxideIn
